import Mathlib

/-!
# Charge and potential at a IV/III–V (001) interface with two mixed planes

A group-IV crystal (diamond structure) meets a III–V crystal (zincblende) on a (001) plane. Plane 0 is pure IV, plane 1 is IV₁₋ₓIIIₓ, plane 2 is IV₁₋ᵧVᵧ, and III and V planes alternate from plane 3 on. Here x is the fraction of III atoms in plane 1 and y the fraction of V atoms in plane 2.

Premises: ideal sites with a common lattice parameter a, two equally shared electrons per bond, one relative permittivity εᵣ, and no field in the IV crystal. The mean charges per site of planes 1 to 4 are then −x, y, −1, +1 in units of e. A plane m with charge q adds −(n − m)·q to the potential at a later plane n, in units of U = e/(2ε₀εᵣa). The charge summed from plane 1 onward, averaged over a III–V period, is y − x − 1/2 per site.
-/

open Real

namespace ChargeAndPotentialAtAIv

/-- From plane 3 to plane 5, one period of the III–V crystal, the potential in units of U changes by −2 times the mean accumulated charge y − x − 1/2. -/
theorem potential_change_over_period_eq_neg_two_mul_mean_charge (x y : ℝ) :
    x * (5 - 1) - y * (5 - 2) + (5 - 3) - (5 - 4) - (x * (3 - 1) - y * (3 - 2) + (3 - 3)) = (-2) * (y - x - 1 / 2) := by
  ring

/-- If each atom supplies a quarter of its valence electrons to each of its four bonds, the surpluses over two electrons per bond, counted per site in the gaps 0–1, 1–2 and 2–3, add up to the mean accumulated charge y − x − 1/2. -/
theorem sum_of_bond_electron_surpluses_eq_mean_charge (x y : ℝ) :
    (-x) / 2 + (y - x) / 2 + (y - 1) / 2 = y - x - 1 / 2 := by
  ring

end ChargeAndPotentialAtAIv
